import Mathlib

/-!
# Filled and empty interstitial sites in an fcc solution

An fcc metal M takes up atoms C in its octahedral interstitial sites. There is one such site per metal atom, and each holds either one C atom or a vacancy. The symbol x is the mole fraction of C, counted over the atoms of C and M without the vacancies. The symbol yx is the fraction of interstitial sites filled by C, and the premise yx = x/(1 − x) expresses it through the mole fraction. It is assumed that x is positive and not 1; for the ratio of filled to empty sites, also that yx ≠ 1 and x ≠ 1/2. If the sites are occupied at random and without an interaction term, the activity of C is proportional to yx/(1 − yx), and the activity of M, relative to the metal with empty sites, is 1 − yx.
-/

open Real

namespace FilledAndEmptyInterstitialSitesIn

/-- The fraction of interstitial sites that are vacant is (1 − 2x)/(1 − x), where x is the mole fraction of C. -/
theorem vacant_site_fraction_from_mole_fraction (x yx : ℝ) (hx : 0 < x) (hne : 1 - x ≠ 0) (eyx : yx = x / (1 - x)) :
    1 - yx = (1 - 2 * x) / (1 - x) := by
  subst eyx
  field_simp
  ring

/-- The ratio of filled to vacant interstitial sites is x/(1 − 2x), where x is the mole fraction of C. -/
theorem filled_to_vacant_site_ratio_from_mole_fraction (x yx : ℝ) (hx : 0 < x) (hne : 1 - x ≠ 0) (hne1 : 1 - yx ≠ 0) (hne2 : 1 - 2 * x ≠ 0)
    (eyx : yx = x / (1 - x)) :
    yx / (1 - yx) = x / (1 - 2 * x) := by
  subst eyx
  field_simp
  ring

end FilledAndEmptyInterstitialSitesIn
